import Mathlib

/-!
# Cobalt silicide growth through a thickening interfacial oxide

Cobalt crosses planar oxide and silicide layers at constant temperature, with local interface equilibrium, no storage, constant permeabilities and constant total chemical-potential drop. The silicide thickness X, zero at time t = 0, obeys dX/dt = kap/(2(X+p·W)). Here W is the oxide thickness, p the silicide-to-oxide ratio of cobalt permeabilities, and kap the parabolic constant without oxide.

Oxygen rejected from the cobalt source thickens the oxide: W = w+s·X. Here w is the initial oxide thickness, and s is the number of oxygen atoms rejected per silicide volume divided by the oxide's oxygen number density. Integration gives (1+s·p)·X² + 2·p·w·X = kap·t.

The symbol snow is the silicide thickness for w = 0 (pure snowplough); fixedx, written x in the factorization, is the silicide thickness for a fixed oxide (s = 0).
-/

open Real

namespace CobaltSilicideGrowthThroughAThickening

/-- For t > 0, the parabolic thickness snow = √(kap·t/(1+s·p)) satisfies the silicide growth rate equation with oxide thickness s·snow. -/
theorem snowplough_thickness_satisfies_rate_equation (t s p kap snow : ℝ) (ht : 0 < t) (hs : 0 < s) (hp : 0 < p) (hkap : 0 < kap)
    (esnow : snow = √(kap * t / (1 + s * p))) :
    deriv (fun t ↦ √(kap * t / (1 + s * p))) t = kap / (2 * (snow + p * s * snow)) := by
  subst esnow
  have hder : HasDerivAt (fun t ↦ √(kap * t / (1 + s * p))) _ t :=
    (((hasDerivAt_id' _).const_mul kap).div_const (1 + s * p)).sqrt (by positivity)
  rw [hder.deriv]
  field_simp

/-- At fixed time, the positive root X of (1+s·p)·X² + 2·p·w·X = kap·t has derivative −p·fixedx²/(2(fixedx+p·w)) with respect to s at s = 0, where fixedx is the fixed-oxide silicide thickness. -/
theorem silicide_thickness_first_order_coefficient_in_oxide_growth (t p w kap fixedx : ℝ) (ht : 0 < t) (hp : 0 < p) (hw : 0 < w) (hkap : 0 < kap)
    (hne : 1 + 0 * p ≠ 0) (hne1 : 2 * (fixedx + p * w) ≠ 0)
    (efixedx : fixedx = (-p) * w + √(p ^ 2 * w ^ 2 + kap * t)) :
    deriv (fun s ↦ ((-p) * w + √(p ^ 2 * w ^ 2 + (1 + s * p) * kap * t)) / (1 + s * p)) 0 = (-p) * fixedx ^ 2 / (2 * (fixedx + p * w)) := by
  subst efixedx
  have hder : HasDerivAt (fun s ↦ ((-p) * w + √(p ^ 2 * w ^ 2 + (1 + s * p) * kap * t)) / (1 + s * p)) _ 0 :=
    ((((((((hasDerivAt_id' _).mul_const p).const_add 1).mul_const kap).mul_const t).const_add (p ^ 2 * w ^ 2)).sqrt (by positivity)).const_add ((-p) * w)).fun_div (((hasDerivAt_id' _).mul_const p).const_add 1) (by positivity)
  rw [hder.deriv]
  grind

/-- The expression s·p·x/(2(x+p·w)) for the first-order fractional loss of silicide thickness equals half the product of the oxide's fractional thickening s·x/w and its share p·w/(x+p·w) of the diffusion resistance, both evaluated with the fixed-oxide silicide thickness x. -/
theorem first_order_loss_eq_half_oxide_thickening_times_resistance_share (x s p w : ℝ) (hx : 0 < x) (hs : 0 < s) (hp : 0 < p) (hw : 0 < w) :
    s * p * x / (2 * (x + p * w)) = s * x / w * (p * w / (x + p * w)) / 2 := by
  field_simp

end CobaltSilicideGrowthThroughAThickening
